import Mathlib

/-!
# Moisture and net weight of a liquefied nitrous oxide cylinder with vapour holdup

A closed cylinder of liquefied N₂O with a trace of water slowly delivers gas from its vapour space at constant temperature. Liquid and vapour stay well mixed and in equilibrium, and their molar volumes are constant.

kk is the mole fraction of water in the vapour divided by that in the liquid. ff is the amount of liquid and gam the amount of vapour in the cylinder, both in moles and divided by the starting amount of liquid; gg is the starting value of gam. rr is the molar volume of the liquid divided by that of the vapour.

The water fraction of the liquid is its starting value times bh^ph, where bh is ff + kk·gam divided by its starting value, and ph = (kk − 1)/(1 − kk·rr). ws is the net weight of the contents divided by its starting value, with the mass of the water neglected.
-/

open Real

namespace MoistureAndNetWeightOfA

/-- If the water fraction of the liquid has the relative rate of change ph·bh′/bh with respect to ff, the water balance holds: the water in liquid and vapour together changes by kk·(1 − rr) per unit of ff, relative to the water fraction of the liquid. -/
theorem water_balance_with_vapour_holdup (kk ff gg rr bh gam ph : ℝ) (hkk : 0 < kk) (hff : 0 < ff) (hgg : 0 < gg) (hrr : 0 < rr)
    (hne : 1 - kk * rr ≠ 0) (hne1 : bh ≠ 0)
    (ebh : bh = ((1 - kk * rr) * ff + kk * (gg + rr)) / (1 + kk * gg))
    (egam : gam = gg + rr * (1 - ff)) (eph : ph = (kk - 1) / (1 - kk * rr)) :
    (ff + kk * gam) * ph * deriv (fun ff ↦ ((1 - kk * rr) * ff + kk * (gg + rr)) / (1 + kk * gg)) ff / bh + deriv (fun ff ↦ ff + kk * (gg + rr * (1 - ff))) ff = kk * (1 - rr) := by
  subst eph egam ebh
  have hder1 : HasDerivAt (fun ff ↦ ((1 - kk * rr) * ff + kk * (gg + rr)) / (1 + kk * gg)) _ ff :=
    (((hasDerivAt_id' _).const_mul (1 - kk * rr)).add_const (kk * (gg + rr))).div_const (1 + kk * gg)
  have hder2 : HasDerivAt (fun ff ↦ ff + kk * (gg + rr * (1 - ff))) _ ff :=
    (hasDerivAt_id' _).fun_add (((((hasDerivAt_id' _).const_sub 1).const_mul rr).const_add gg).const_mul kk)
  rw [hder1.deriv, hder2.deriv]
  grind

/-- The net weight fraction, written in terms of the liquid fraction, equals the total amount of liquid and vapour divided by its starting value. -/
theorem net_weight_fraction_eq_total_amount_ratio (ff gg rr gam ws : ℝ) (hff : 0 < ff) (hgg : 0 < gg) (hrr : 0 < rr)
    (egam : gam = gg + rr * (1 - ff)) (ews : ws = ((1 - rr) * ff + gg + rr) / (1 + gg)) :
    ws = (ff + gam) / (1 + gg) := by
  subst ews egam
  ring

/-- The net weight fraction minus the liquid fraction is (gg + rr)·(1 − ff)/(1 + gg). -/
theorem net_weight_fraction_sub_liquid_fraction (ff gg rr ws : ℝ) (hff : 0 < ff) (hgg : 0 < gg) (hrr : 0 < rr)
    (ews : ws = ((1 - rr) * ff + gg + rr) / (1 + gg)) :
    ws - ff = (gg + rr) * (1 - ff) / (1 + gg) := by
  subst ews
  field_simp
  ring

/-- The liquid fraction is recovered from the net weight fraction as ((1 + gg)·ws − gg − rr)/(1 − rr), provided that the molar volumes of liquid and vapour differ. -/
theorem liquid_fraction_from_net_weight_fraction (ff gg rr ws : ℝ) (hff : 0 < ff) (hgg : 0 < gg) (hrr : 0 < rr) (hne : 1 - rr ≠ 0)
    (ews : ws = ((1 - rr) * ff + gg + rr) / (1 + gg)) :
    ((1 + gg) * ws - gg - rr) / (1 - rr) = ff := by
  subst ews
  field_simp
  ring

end MoistureAndNetWeightOfA
